import Mathlib

/-!
# Ring-assisted Mach-Zehnder interleaver: plain case, Butterworth form and group delay

A lossless Mach-Zehnder interferometer has two balanced couplers. One arm has an extra length with phase ph and delay T. The other is coupled to a ring with self-coupling amplitude r and round-trip phase 2·ph+π. The bar port (ring-arm side) receives the power fraction sin²(ph/2)·[2r·cos(ph)−(1−r)]²/[1+r²+2r·cos(2·ph)]. Pplain is its value at r = 0, the plain interferometer, and Sh = sin(ph/2).

For the maximally flat coupling r = 1/3, the cross-port amplitude is i(1+z)³/[2(3+z²)], with z = exp(i·ph). The symbol zp stands for z written as (1−p)/(1+p). The Butterworth variable p is physically −i·tan(ph/2), but is taken real and positive in the theorem. At this coupling, the derivative of the output phase with respect to ph is 3/2−[1+3cos(2·ph)]/[5+3cos(2·ph)]. This is the group delay gd, in units of T, beyond that of the common arm length.
-/

open Real

namespace RingAssistedMachZehnderInterleaverPlain

/-- At r = 0, the expression for the bar-port power equals sin²(ph/2). -/
theorem plain_bar_power_eq_sin_sq_half_phase (ph Pplain Sh : ℝ) (hne : 1 + 0 ^ 2 + 2 * 0 * cos (2 * ph) ≠ 0)
    (ePplain : Pplain = (sin (ph / 2)) ^ 2 * (2 * 0 * cos ph - (1 - 0)) ^ 2 / (1 + 0 ^ 2 + 2 * 0 * cos (2 * ph)))
    (eSh : Sh = sin (ph / 2)) :
    Pplain = Sh ^ 2 := by
  subst eSh ePplain
  ring

/-- For real p > 0 and zp = (1−p)/(1+p), the expression (1+zp)³/[2(3+zp²)] for the cross-port amplitude at r = 1/3, without its factor i, equals the third-order Butterworth form 1/[(1+p)(1+p+p²)]. -/
theorem cross_amplitude_expression_has_butterworth_form (p zp : ℝ) (hp : 0 < p) (hne : 2 * (3 + zp ^ 2) ≠ 0) (ezp : zp = (1 - p) / (1 + p)) :
    (1 + zp) ^ 3 / (2 * (3 + zp ^ 2)) = 1 / ((1 + p) * (1 + p + p ^ 2)) := by
  subst ezp
  field_simp
  ring

/-- The expression 3/2 − [1+3cos(2·ph)]/[5+3cos(2·ph)] for the group delay in units of T at r = 1/3 equals 1/2 + 4/[5+3cos(2·ph)]. -/
theorem group_delay_expression_simplifies (ph gd : ℝ) (hne : 5 + 3 * cos (2 * ph) ≠ 0)
    (egd : gd = 1 / 2 + 4 / (5 + 3 * cos (2 * ph))) :
    3 / 2 - (1 + 3 * cos (2 * ph)) / (5 + 3 * cos (2 * ph)) = gd := by
  subst egd
  field_simp
  ring

end RingAssistedMachZehnderInterleaverPlain
